import Mathlib

/-!
# Logical efforts of NAND and NOR gates

The logical effort of a gate input is its capacitance divided by the input capacitance of an inverter with the same output drive. Considered here are static CMOS NAND and NOR gates with n inputs, built from long-channel transistors of equal channel length, with gate capacitance proportional to width. One input switches at a time, and the transistors are sized so that the gate drives its output like an inverter with equal pull-up and pull-down drive. The symbol m is the ratio of pull-up width to pull-down width in that inverter. The logical effort per input is then (n + m)/(1 + m) for the NAND gate and (1 + n·m)/(1 + m) for the NOR gate. Both formulas are taken as given, and n and m are treated as positive real numbers.
-/

open Real

namespace LogicalEffortsOfNandAndNor

/-- The logical efforts per input of a NAND gate and a NOR gate with n inputs each add up to n + 1, whatever the width ratio m. -/
theorem nand_effort_add_nor_effort (n m : ℝ) (hn : 0 < n) (hm : 0 < m) :
    (n + m) / (1 + m) + (1 + n * m) / (1 + m) = n + 1 := by
  field_simp
  ring

/-- The logical effort per input of the n-input NOR gate minus that of the n-input NAND gate equals (n − 1)(m − 1)/(m + 1). -/
theorem nor_effort_sub_nand_effort (n m : ℝ) (hn : 0 < n) (hm : 0 < m) :
    (1 + n * m) / (1 + m) - (n + m) / (1 + m) = (n - 1) * (m - 1) / (m + 1) := by
  ring

end LogicalEffortsOfNandAndNor
